import Mathlib

/-!
# Steps in the calculation of the spurious α(Zα)² terms of the electron self-energy

The one-loop self-energy of a 1s electron in V = −Zα/r (ħ=c=1, Zα≪1) has gauge-dependent terms of order α(Zα)²m that cancel. These are algebra and calculus steps in their calculation.

The photon has energy k0, momentum magnitude w and propagator −i·d^μν/k², with d^μν = g^μν+k^μb^ν+b^μk^ν and k² = k0²−w²; xi is the covariant gauge parameter (1 in Feynman gauge). D is a number standing for the operator D₀+V, where D₀ = p²/2m−E and E is the nonrelativistic 1s energy. R₀ = 1/(D₀+w), R₂ is the part of 1/(D+w) with two or more potentials, and ⟨…⟩ denotes 1s expectation values.

In units 1/(mZα) for length and m(Zα)² for energy, t parametrises w = 2t/(1−t)², while rho = 1+p² and rhop = 1+p′² for electron momenta p, p′. tau is the imaginary-time separation in the correlator f of the gauge function χ connecting Feynman gauge to another covariant gauge.
-/

open Real

namespace StepsInTheCalculationOfThe

/-- In the Coulomb gauge, where b⁰ = (k0 − 2k0)/(2w²), the ratio d₀₀/k² equals −1/w², independent of the photon energy, for positive k0 and w with k² ≠ 0. -/
theorem coulomb_gauge_d00_over_k_sq (w k0 : ℝ) (hw : 0 < w) (hk0 : 0 < k0) (hne : k0 ^ 2 - w ^ 2 ≠ 0) :
    (1 + 2 * k0 * (k0 - 2 * k0) / (2 * w ^ 2)) / (k0 ^ 2 - w ^ 2) = (-1) / w ^ 2 := by
  field_simp
  ring

/-- For positive w, D and xi, 2w² times the residue of (d₀₀/k²)/(D + k0) at k0 = w in a covariant gauge, written out as a simple-pole term plus a double-pole derivative term, equals w/(D + w) + ½(xi − 1)wD/(D + w)². -/
theorem covariant_gauge_soft_photon_integrand (w D xi : ℝ) (hw : 0 < w) (hD : 0 < D) (hxi : 0 < xi) :
    2 * w ^ 2 * (1 / ((w + w) * (D + w)) + (xi - 1) * deriv (fun k0 ↦ k0 ^ 2 / ((k0 + w) ^ 2 * (D + k0))) w) = w / (D + w) + (xi - 1) / 2 * w * D / (D + w) ^ 2 := by
  have hder : HasDerivAt (fun k0 ↦ k0 ^ 2 / ((k0 + w) ^ 2 * (D + k0))) _ w :=
    ((hasDerivAt_id' _).fun_pow 2).fun_div ((((hasDerivAt_id' _).add_const w).fun_pow 2).fun_mul ((hasDerivAt_id' _).const_add D)) (by positivity)
  rw [hder.deriv]
  field_simp
  ring

/-- For w = 2t/(1 − t)² with t > 0 and t ≠ 1, the logarithmic derivative (dw/dt)/w equals (1 + t)/(t(1 − t)). -/
theorem photon_momentum_substitution_log_derivative (t : ℝ) (ht : 0 < t) (hne : 2 * t / (1 - t) ^ 2 ≠ 0) (hne1 : (1 - t) ^ 2 ≠ 0)
    (hne2 : t * (1 - t) ≠ 0) :
    deriv (fun t ↦ 2 * t / (1 - t) ^ 2) t / (2 * t / (1 - t) ^ 2) = (1 + t) / (t * (1 - t)) := by
  have hder : HasDerivAt (fun t ↦ 2 * t / (1 - t) ^ 2) _ t :=
    ((hasDerivAt_id' _).const_mul 2).fun_div (((hasDerivAt_id' _).const_sub 1).fun_pow 2) hne1
  rw [hder.deriv]
  grind

/-- With w = 2t/(1 − t)² and 0 < t < 1, the expression t(2 − t) − 1 + 4t/w + 4 ln(1 − t²)/w², taken as given for w²⟨R₂⟩, equals (1 − t)²[1 + (1 − t)² ln(1 − t²)/t²]. -/
theorem many_potential_resolvent_simplification (t : ℝ) (ht : 0 < t) (hne : 2 * t / (1 - t) ^ 2 ≠ 0) (hne1 : (1 - t) ^ 2 ≠ 0)
    (hne2 : (2 * t / (1 - t) ^ 2) ^ 2 ≠ 0) :
    t * (2 - t) - 1 + 4 * t / (2 * t / (1 - t) ^ 2) + 4 * log (1 - t ^ 2) / (2 * t / (1 - t) ^ 2) ^ 2 = (1 - t) ^ 2 * (1 + (1 - t) ^ 2 * log (1 - t ^ 2) / t ^ 2) := by
  field_simp
  ring

/-- For 0 < t < 1, the product of the expressions for (dw/dt)/w and w²⟨R₂⟩, which is the integrand in t of the many-potential coefficient ∫w⟨R₂⟩dw, equals 1/t − t + (1/t³ − 2/t² + 2 − t) ln(1 − t²). -/
theorem many_potential_integrand_in_t (t : ℝ) (ht : 0 < t) (hne : t * (1 - t) ≠ 0) :
    (1 + t) / (t * (1 - t)) * (1 - t) ^ 2 * (1 + (1 - t) ^ 2 * log (1 - t ^ 2) / t ^ 2) = 1 / t - t + (1 / t ^ 3 - 2 / t ^ 2 + 2 - t) * log (1 - t ^ 2) := by
  field_simp
  ring

/-- For positive w and tau, applying −(1/(2w)) ∂/∂w to exp(−w·tau)/(2w), the imaginary-time kernel of the photon propagator, gives (1 + w·tau) exp(−w·tau)/(4w³), the expression for the kernel of its square. -/
theorem squared_propagator_time_kernel_by_differentiation (w tau : ℝ) (hw : 0 < w) (htau : 0 < tau) :
    (-deriv (fun w ↦ exp ((-w) * tau) / (2 * w)) w) / (2 * w) = (1 + w * tau) * exp ((-w) * tau) / (4 * w ^ 3) := by
  have hder : HasDerivAt (fun w ↦ exp ((-w) * tau) / (2 * w)) _ w :=
    ((hasDerivAt_id' _).fun_neg.mul_const tau).exp.fun_div ((hasDerivAt_id' _).const_mul 2) (by positivity)
  rw [hder.deriv]
  ring

/-- For positive w and tau, w² times the tau derivative of the kernel (1 + w·tau) exp(−w·tau)/(4w³), which enters the correlator f, equals −w·tau·exp(−w·tau)/4. -/
theorem gauge_correlator_integrand_time_derivative (w tau : ℝ) (hw : 0 < w) (htau : 0 < tau) :
    w ^ 2 * deriv (fun tau ↦ (1 + w * tau) * exp ((-w) * tau) / (4 * w ^ 3)) tau = (-w) * tau * exp ((-w) * tau) / 4 := by
  have hder : HasDerivAt (fun tau ↦ (1 + w * tau) * exp ((-w) * tau) / (4 * w ^ 3)) _ tau :=
    ((((hasDerivAt_id' _).const_mul w).const_add 1).fun_mul ((hasDerivAt_id' _).const_mul (-w)).exp).div_const (4 * w ^ 3)
  rw [hder.deriv]
  field_simp
  ring

/-- For xi > 0, the coefficient 1 − λ of the self-energy logarithm equals (3 − xi)/2, where λ = 4π²(xi − 1)/(8π²) is the value taken for −4π²·tau·df/dtau in a covariant gauge. -/
theorem covariant_gauge_log_coefficient (xi : ℝ) (hxi : 0 < xi) :
    1 - 4 * π ^ 2 * (xi - 1) / (8 * π ^ 2) = (3 - xi) / 2 := by
  field_simp
  ring

/-- For distinct positive rho and rhop, the factor 1/(rhop²(rho − rhop)) in the momentum integral of the one-potential term splits into 1/(rho·rhop²) + 1/(rho²·rhop) + 1/(rho²(rho − rhop)). -/
theorem one_potential_kernel_partial_fractions (rho rhop : ℝ) (hrho : 0 < rho) (hrhop : 0 < rhop) (hne : rhop ^ 2 * (rho - rhop) ≠ 0)
    (hne1 : rho ^ 2 * (rho - rhop) ≠ 0) :
    1 / (rhop ^ 2 * (rho - rhop)) = 1 / (rho * rhop ^ 2) + 1 / (rho ^ 2 * rhop) + 1 / (rho ^ 2 * (rho - rhop)) := by
  grind

end StepsInTheCalculationOfThe
